import Mathlib

/-!
# Half-cycle mass changes in atomic layer deposition of a metal

Each cycle consists of a metal pulse A and a coreactant pulse B, each followed by a purge and a mass reading. All metal is deposited in A, none is lost in B, each pulse leaves the same surface groups every cycle, and only metal accumulates beneath them.

M is the mass of one metal atom, g the atoms deposited per surface site and cycle, and k the cycle number. Per site, w is the constant mass of substrate and earlier film, a and b are the surface-group masses after A and B, WA and WB the total masses after these pulses in cycle k, and dA and dB the mass changes in these pulses (gains positive).

In the theorem on the ratio of pulse-A to full-cycle mass gain, a and b are instead group masses per atom deposited in one cycle, and s is added to both.
-/

open Real

namespace HalfCycleMassChangesInAtomic

/-- From the end of pulse B of cycle k − 1 to the end of pulse A of cycle k, the mass per site changes by gM + a − b: the deposited metal plus the difference of the surface-group masses per site. -/
theorem metal_pulse_mass_change_per_site (M g a b w k WA dA : ℝ) (hM : 0 < M) (hg : 0 < g) (ha : 0 < a) (hb : 0 < b) (hw : 0 < w)
    (hk : 0 < k) (eWA : WA = w + k * g * M + a) (edA : dA = WA - (w + (k - 1) * g * M + b)) :
    dA = g * M + a - b := by
  subst edA eWA
  ring

/-- The mass changes per site in pulses A and B of one cycle add up to gM, the mass of metal deposited per site. -/
theorem cycle_mass_change_eq_deposited_metal_mass (M g a b w k WA dA WB dB : ℝ) (hM : 0 < M) (hg : 0 < g) (ha : 0 < a) (hb : 0 < b)
    (hw : 0 < w) (hk : 0 < k) (eWA : WA = w + k * g * M + a)
    (edA : dA = WA - (w + (k - 1) * g * M + b)) (eWB : WB = w + k * g * M + b)
    (edB : dB = WB - WA) :
    dA + dB = g * M := by
  subst edB eWB edA eWA
  ring

/-- When the same mass s is added to both group masses per deposited atom, a and b, the pulse-A mass ratio 1 + ((a + s) − (b + s))/M has zero derivative with respect to s. -/
theorem mass_ratio_deriv_common_group_mass_eq_zero (M a b s : ℝ) (hM : 0 < M) (ha : 0 < a) (hb : 0 < b) (hs : 0 < s) :
    deriv (fun s ↦ 1 + (a + s - (b + s)) / M) s = 0 := by
  have hder : HasDerivAt (fun s ↦ 1 + (a + s - (b + s)) / M) _ s :=
    ((((hasDerivAt_id' _).const_add a).fun_sub ((hasDerivAt_id' _).const_add b)).div_const M).const_add 1
  rw [hder.deriv]
  ring

end HalfCycleMassChangesInAtomic
